import Mathlib

/-!
# Reciprocity terms and effective anisotropy of a grating in conical mounting

A grating with lines along y, periodic in x, is lit from vacuum in the yz plane. Reciprocity between fields a and b involves the period average W of Ex(a)hy(b) + Ey(a)hx(b) − Ex(b)hy(a) − Ey(b)hx(a), where h=Z₀H. All variables are real.

Opposite diffraction orders have wave vectors k=(kx, by', qz) and (−kx, by', qz), in units of 2π/λ, electric fields (ax, ay, Eaz) and (bx, bw, Ebz), and h=k×E.

The incident (p, s) amplitudes are (aP, aS), (bP, bS); the respective specular ones are (oP, oS), (wP, wS); cc is the incidence angle's cosine. At the surface, these waves give field a Ex=aS+oS, hy=cc(aS−oS), hx=aP+oP, Ey=−cc(aP−oP); likewise b.

Lines of relative permittivity eLs fill a fraction fs between empty trenches. For fine gratings, eparS is the effective permittivity along the walls; DelS is eparS minus that across them.
-/

open Real

namespace ReciprocityTermsAndEffectiveAnisotropyOf

/-- For two transverse plane waves with real amplitudes and wave vectors (kx, by', qz) and (−kx, by', qz), where kx, by' and qz are positive, Ex(a)hy(b) + Ey(a)hx(b) equals Ex(b)hy(a) + Ey(b)hx(a). The pair thus contributes nothing to W. -/
theorem opposite_orders_cancel_in_reciprocity_form (kx by' qz ax ay bx bw Eaz Ebz : ℝ) (hkx : 0 < kx) (hby' : 0 < by') (hqz : 0 < qz)
    (eEaz : Eaz = (-(kx * ax + by' * ay)) / qz)
    (eEbz : Ebz = (-((-kx) * bx + by' * bw)) / qz) :
    ax * (qz * bx + kx * Ebz) + ay * (by' * Ebz - qz * bw) = bx * (qz * ax - kx * Eaz) + bw * (by' * Eaz - qz * ay) := by
  subst eEbz eEaz
  ring

/-- For real amplitudes, the incident and specular waves at the surface contribute 2·cc·(bP·oP + bS·oS − aP·wP − aS·wS) to W. The bracket is the dot product of b's incident and a's specular amplitudes, minus that of a's incident and b's specular amplitudes. -/
theorem reciprocity_form_of_incident_and_specular_waves (aP aS bP bS oP oS wP wS cc : ℝ) (hcc : 0 < cc) :
    (aS + oS) * cc * (bS - wS) + (-cc) * (aP - oP) * (bP + wP) - (bS + wS) * cc * (aS - oS) - (-cc) * (bP - wP) * (aP + oP) = 2 * cc * (bP * oP + bS * oS - aP * wP - aS * wS) := by
  ring

/-- The arithmetic mean eparS of the line and trench permittivities, weighted by their fractions, exceeds or differs from their weighted harmonic mean by DelS = fs(1 − fs)(eLs − 1)² / (fs + (1 − fs)·eLs). -/
theorem arithmetic_minus_harmonic_mean_permittivity (fs eLs DelS eparS : ℝ) (hfs : 0 < fs) (heLs : 0 < eLs) (hne : fs + (1 - fs) * eLs ≠ 0)
    (hne1 : fs / eLs + 1 - fs ≠ 0)
    (eDelS : DelS = fs * (1 - fs) * (eLs - 1) ^ 2 / (fs + (1 - fs) * eLs))
    (eeparS : eparS = fs * eLs + 1 - fs) :
    eparS - 1 / (fs / eLs + 1 - fs) = DelS := by
  subst eeparS eDelS
  grind

end ReciprocityTermsAndEffectiveAnisotropyOf
